import Mathlib

/-!
# Occupation factors and Urbach-tail emission in a semiconductor with split quasi-Fermi levels

A semiconductor at temperature T exchanges photons through transitions between lower and upper electron states, whose occupations are statistically independent. The lower and upper states have the energies e1 and e2, the quasi-Fermi levels Fv and Fc, and the Fermi occupation probabilities f1 and f2. These energies and levels are all in units of kT.

For the emission spectrum, x = (E − Δμ)/kT, where E is the photon energy and Δμ the fixed splitting of the quasi-Fermi levels (upper minus lower). The absorption strength in the tail is assumed proportional to exp(E/E_U), with the Urbach energy E_U, and b = kT/E_U. The two states of each pair are assumed to lie symmetrically with respect to their quasi-Fermi levels. The spontaneous emission per unit path into a photon mode is then proportional to exp(b·x)/(exp(x/2) + 1)².
-/

open Real

namespace OccupationFactorsAndUrbachTailEmission

/-- For Fermi occupations f1 and f2, the probability of a filled lower and an empty upper state, minus the probability of a filled upper and an empty lower state, equals f1 − f2. -/
theorem absorption_sub_emission_factor_eq_occupation_difference (e1 e2 Fv Fc f1 f2 : ℝ) (ef1 : f1 = 1 / (exp (e1 - Fv) + 1))
    (ef2 : f2 = 1 / (exp (e2 - Fc) + 1)) :
    f1 * (1 - f2) - f2 * (1 - f1) = f1 - f2 := by
  subst ef2 ef1
  ring

/-- The logarithm of the spontaneous emission into a mode in the Urbach tail has the derivative b − exp(x/2)/(exp(x/2) + 1) with respect to x. -/
theorem log_deriv_urbach_tail_spontaneous_emission (x b : ℝ) (hb : 0 < b) :
    deriv (fun x ↦ log (exp (b * x) / (exp (x / 2) + 1) ^ 2)) x = b - exp (x / 2) / (exp (x / 2) + 1) := by
  have hder : HasDerivAt (fun x ↦ log (exp (b * x) / (exp (x / 2) + 1) ^ 2)) _ x :=
    (((hasDerivAt_id' _).const_mul b).exp.fun_div ((((hasDerivAt_id' _).div_const 2).exp.add_const 1).fun_pow 2) (by positivity)).log (by positivity)
  rw [hder.deriv]
  field_simp
  ring

end OccupationFactorsAndUrbachTailEmission
